import Mathlib

/-!
# Thermal stability of an optically pumped phosphor sheet

A phosphor sheet at uniform absolute temperature tt absorbs constant optical power P and loses heat to a sink at temperature tz through constant thermal resistance R. All emitted light escapes. The quantum yield qq·fs falls on heating by thermally activated quenching: qq is its value without this quenching, and fs the remaining fraction. ee is the activation energy divided by the Boltzmann constant, and cc the prefactor of the activated decay rate divided by the sum of the other decay rates. gs is minus the derivative of the quantum yield with respect to tt. ss is the mean emitted photon energy divided by the pump photon energy, MM = R·P, and RC is R times the sheet's heat capacity. Hs stands for 1 − ss·qq·fs − (tt − tz)·ss·gs. y is ee/tt, and z is the value of y at which fs = 1/2.
-/

open Real

namespace ThermalStabilityOfAnOpticallyPumped

/-- The derivative of the quantum yield with respect to temperature is −gs, with gs = (qq·ee/tt²)·fs·(1 − fs). -/
theorem deriv_quantum_yield (tt ee cc qq fs gs : ℝ) (htt : 0 < tt) (hee : 0 < ee) (hcc : 0 < cc) (hqq : 0 < qq)
    (efs : fs = 1 / (1 + cc * exp ((-ee) / tt)))
    (egs : gs = qq * ee / tt ^ 2 * fs * (1 - fs)) :
    deriv (fun tt ↦ qq * (1 / (1 + cc * exp ((-ee) / tt)))) tt = -gs := by
  subst egs efs
  have hder : HasDerivAt (fun tt ↦ qq * (1 / (1 + cc * exp ((-ee) / tt)))) _ tt :=
    ((hasDerivAt_const _ 1).fun_div ((((hasDerivAt_const _ (-ee)).fun_div (hasDerivAt_id' _) (by positivity)).exp.const_mul cc).const_add 1) (by positivity)).const_mul qq
  rw [hder.deriv]
  field_simp
  ring

/-- At constant absorbed power, the derivative of the sheet's heating rate with respect to its temperature is (MM·ss·gs − 1)/RC. -/
theorem deriv_heating_rate (tt ee cc tz MM RC qq ss fs gs : ℝ) (htt : 0 < tt) (hee : 0 < ee) (hcc : 0 < cc)
    (htz : 0 < tz) (hMM : 0 < MM) (hRC : 0 < RC) (hqq : 0 < qq) (hss : 0 < ss)
    (efs : fs = 1 / (1 + cc * exp ((-ee) / tt)))
    (egs : gs = qq * ee / tt ^ 2 * fs * (1 - fs)) :
    deriv (fun tt ↦ (MM * (1 - ss * qq * (1 / (1 + cc * exp ((-ee) / tt)))) - (tt - tz)) / RC) tt = (MM * ss * gs - 1) / RC := by
  subst egs efs
  have hder : HasDerivAt (fun tt ↦ (MM * (1 - ss * qq * (1 / (1 + cc * exp ((-ee) / tt)))) - (tt - tz)) / RC) _ tt :=
    ((((((hasDerivAt_const _ 1).fun_div ((((hasDerivAt_const _ (-ee)).fun_div (hasDerivAt_id' _) (by positivity)).exp.const_mul cc).const_add 1) (by positivity)).const_mul (ss * qq)).const_sub 1).const_mul MM).fun_sub ((hasDerivAt_id' _).sub_const tz)).div_const RC
  rw [hder.deriv]
  field_simp
  ring

/-- The logarithm of y²/(4 cosh²((y − z)/2)), to which the steepness of the quantum yield's fall with temperature is proportional, has the derivative 2/y − tanh((y − z)/2) with respect to y. -/
theorem log_deriv_quenching_slope (y z : ℝ) (hy : 0 < y) (hz : 0 < z) :
    deriv (fun y ↦ log (y ^ 2 / (4 * (cosh ((y - z) / 2)) ^ 2))) y = 2 / y - tanh ((y - z) / 2) := by
  have hder : HasDerivAt (fun y ↦ log (y ^ 2 / (4 * (cosh ((y - z) / 2)) ^ 2))) _ y :=
    (((hasDerivAt_id' _).fun_pow 2).fun_div (((((hasDerivAt_id' _).sub_const z).div_const 2).cosh.fun_pow 2).const_mul 4) (by positivity)).log (by positivity)
  rw [hder.deriv]
  simp only [Real.sinh_eq, Real.cosh_eq, Real.tanh_eq_sinh_div_cosh]
  field_simp
  ring

/-- The value of MM that gives a steady state at temperature tt is (tt − tz)/(1 − ss·qq·fs). Its derivative with respect to tt is Hs/(1 − ss·qq·fs)², provided that 1 − ss·qq·fs is not zero. -/
theorem deriv_steady_state_pump_parameter (tt ee cc tz qq ss fs gs Hs : ℝ) (htt : 0 < tt) (hee : 0 < ee) (hcc : 0 < cc)
    (htz : 0 < tz) (hqq : 0 < qq) (hss : 0 < ss)
    (hne : 1 - ss * qq * (1 / (1 + cc * exp ((-ee) / tt))) ≠ 0)
    (hne1 : (1 - ss * qq * fs) ^ 2 ≠ 0) (efs : fs = 1 / (1 + cc * exp ((-ee) / tt)))
    (egs : gs = qq * ee / tt ^ 2 * fs * (1 - fs))
    (eHs : Hs = 1 - ss * qq * fs - (tt - tz) * ss * gs) :
    deriv (fun tt ↦ (tt - tz) / (1 - ss * qq * (1 / (1 + cc * exp ((-ee) / tt))))) tt = Hs / (1 - ss * qq * fs) ^ 2 := by
  subst eHs egs efs
  have hder : HasDerivAt (fun tt ↦ (tt - tz) / (1 - ss * qq * (1 / (1 + cc * exp ((-ee) / tt))))) _ tt :=
    ((hasDerivAt_id' _).sub_const tz).fun_div ((((hasDerivAt_const _ 1).fun_div ((((hasDerivAt_const _ (-ee)).fun_div (hasDerivAt_id' _) (by positivity)).exp.const_mul cc).const_add 1) (by positivity)).const_mul (ss * qq)).const_sub 1) hne
  rw [hder.deriv]
  field_simp
  ring

end ThermalStabilityOfAnOpticallyPumped
